import Mathlib

/-!
# Error sensitivities of NH₄Br deposition onset readings

Solid NH₄Br is in equilibrium with ideal gases, NH₄Br(s) = NH₃ + HBr, with constant, positive reaction enthalpy ΔH and entropy ΔS. A reading gives the temperature tp at which a deposit neither grows nor shrinks, at partial pressures pa of NH₃ and pb of HBr. With the reference pressure pr, define y = ln(pa·pb/pr²). Equilibrium means y = ap − bp/tp, where ap = ΔS/R, bp = ΔH/R and R is the gas constant. The residual y − ap + bp/tp is the displacement of a reading from this relation. Each pressure has an independent relative standard error ep, so the absolute errors are ep·pa and ep·pb. The theorems give the derivatives needed to carry temperature and pressure errors into the residual to first order. All variables are positive, and log is the natural logarithm.
-/

open Real

namespace ErrorSensitivitiesOfNhBrDeposition

/-- At fixed partial pressures, the derivative of the residual ln(pa·pb/pr²) − ap + bp/tp with respect to the temperature tp is −bp/tp². -/
theorem residual_temperature_derivative (ap bp tp pa pb pr : ℝ) (hap : 0 < ap) (hbp : 0 < bp) (htp : 0 < tp) (hpa : 0 < pa)
    (hpb : 0 < pb) (hpr : 0 < pr) :
    deriv (fun tp ↦ log (pa * pb / pr ^ 2) - ap + bp / tp) tp = (-bp) / tp ^ 2 := by
  have hder : HasDerivAt (fun tp ↦ log (pa * pb / pr ^ 2) - ap + bp / tp) _ tp :=
    ((hasDerivAt_const _ bp).fun_div (hasDerivAt_id' _) (by positivity)).const_add (log (pa * pb / pr ^ 2) - ap)
  rw [hder.deriv]
  ring

/-- Multiply each pressure error, ep·pa and ep·pb, by the partial derivative of y = ln(pa·pb/pr²) with respect to that pressure. The squares of these two terms add up to 2·ep². -/
theorem log_pressure_product_squared_error_terms_sum (pa pb pr ep : ℝ) (hpa : 0 < pa) (hpb : 0 < pb) (hpr : 0 < pr) (hep : 0 < ep) :
    (ep * pa * deriv (fun pa ↦ log (pa * pb / pr ^ 2)) pa) ^ 2 + (ep * pb * deriv (fun pb ↦ log (pa * pb / pr ^ 2)) pb) ^ 2 = 2 * ep ^ 2 := by
  have hder1 : HasDerivAt (fun pa ↦ log (pa * pb / pr ^ 2)) _ pa :=
    (((hasDerivAt_id' _).mul_const pb).div_const (pr ^ 2)).log (by positivity)
  have hder2 : HasDerivAt (fun pb ↦ log (pa * pb / pr ^ 2)) _ pb :=
    (((hasDerivAt_id' _).const_mul pa).div_const (pr ^ 2)).log (by positivity)
  rw [hder1.deriv, hder2.deriv]
  field_simp
  ring

end ErrorSensitivitiesOfNhBrDeposition
